import Mathlib

/-!
# Telescoping identities for the bound levels of a sech-squared well

An electron of constant effective mass m moves along the growth axis x of a graded AlGaAs layer, in the potential V(x) = −V₀ sech²(x/a), with depth V₀ and width parameter a. The strength λ > 0 is defined by λ(λ + 1) = 2mV₀a²/ħ². The N bound states have energies −ħ²κₙ²/(2m), with decay constants κₙ = (λ + 1 − n)/a for n = 1, …, N. In the theorems, s is a positive real number that stands for the dimensionless decay constant κₙa of one level. Neighbouring levels differ by 1 in s. The two algebraic identities below write 2s and 4s³ as differences of one expression taken at s and at s − 1, which makes the level sums Σκₙ and Σκₙ³ telescope.
-/

open Real

namespace TelescopingIdentitiesForTheBoundLevels

/-- For a dimensionless decay constant s > 0, the difference between s(s + 1) and the same expression at s − 1 equals 2s. -/
theorem linear_level_term_as_telescoping_difference (s : ℝ) (hs : 0 < s) :
    s * (s + 1) - (s - 1) * s = 2 * s := by
  ring

/-- For a dimensionless decay constant s > 0, the difference between s²(s + 1)² and the same expression at s − 1 equals 4s³. -/
theorem cubic_level_term_as_telescoping_difference (s : ℝ) (hs : 0 < s) :
    s ^ 2 * (s + 1) ^ 2 - (s - 1) ^ 2 * s ^ 2 = 4 * s ^ 3 := by
  ring

end TelescopingIdentitiesForTheBoundLevels
